import Mathlib

/-!
# Wall motion and level-set slope in a shrinking copper via

Copper deposition shrinks a cylindrical via from radius R₀ to R. The wall advances at speed v₀(1+bθ), where the accelerator coverage θ, initially θ₀, obeys θR = θ₀R₀. In the theorems, p = R/R₀ is the scaled radius and a = bθ₀ the accelerator strength. With scaled time τ = v₀·time/R₀, the wall obeys dp/dτ = −(1+a/p).

The wall is the zero set of a level-set function φ, initially R₀−r, where r is the distance from the axis. The local extension continues the speed off the wall as v₀(1+aR₀/r). The resulting slope |∇φ| on the wall, called gS, is taken as given: gS = p(1+a)/(p+a). Its drift is 1−gS. In one example of a signed distance function, x and y are Cartesian coordinates and t is time.
-/

open Real

namespace WallMotionAndLevelSetSlope

/-- For positive p and a, the time τ = 1 − p − a·ln((1+a)/(p+a)) has derivative −1/(1+a/p) with respect to p, the reciprocal of the scaled wall velocity. -/
theorem fill_time_deriv_eq_inverse_wall_velocity (p a : ℝ) (hp : 0 < p) (ha : 0 < a) :
    deriv (fun p ↦ 1 - p - a * log ((1 + a) / (p + a))) p = (-1) / (1 + a / p) := by
  have hder : HasDerivAt (fun p ↦ 1 - p - a * log ((1 + a) / (p + a))) _ p :=
    ((hasDerivAt_id' _).const_sub 1).fun_sub ((((hasDerivAt_const _ (1 + a)).fun_div ((hasDerivAt_id' _).add_const a) (by positivity)).log (by positivity)).const_mul a)
  rw [hder.deriv]
  field_simp
  ring

/-- At fixed radius p > 0, the derivative of the time τ = 1 − p − a·ln((1+a)/(p+a)) with respect to a is −ln(1/p) at a = 0. -/
theorem fill_time_deriv_at_zero_accelerator (p : ℝ) (hp : 0 < p) (hne : p + 0 ≠ 0) :
    deriv (fun a ↦ 1 - p - a * log ((1 + a) / (p + a))) 0 = -log (1 / p) := by
  have hder : HasDerivAt (fun a ↦ 1 - p - a * log ((1 + a) / (p + a))) _ 0 :=
    ((hasDerivAt_id' _).fun_mul ((((hasDerivAt_id' _).const_add 1).fun_div ((hasDerivAt_id' _).const_add p) (by positivity)).log (by positivity))).const_sub (1 - p)
  rw [hder.deriv]
  ring

/-- The example φ = 9 − t² − r, with r the distance from the moving centre (−t/5, −t/3), has |∇φ|² = 1 for positive x, y and t. -/
theorem moving_circle_distance_has_unit_slope (x y t : ℝ) (hx : 0 < x) (hy : 0 < y) (ht : 0 < t) :
    (deriv (fun x ↦ 9 - t ^ 2 - √((x + t / 5) ^ 2 + (y + t / 3) ^ 2)) x) ^ 2 + (deriv (fun y ↦ 9 - t ^ 2 - √((x + t / 5) ^ 2 + (y + t / 3) ^ 2)) y) ^ 2 = 1 := by
  have hder1 : HasDerivAt (fun x ↦ 9 - t ^ 2 - √((x + t / 5) ^ 2 + (y + t / 3) ^ 2)) _ x :=
    (((((hasDerivAt_id' _).add_const (t / 5)).fun_pow 2).add_const ((y + t / 3) ^ 2)).sqrt (by positivity)).const_sub (9 - t ^ 2)
  have hder2 : HasDerivAt (fun y ↦ 9 - t ^ 2 - √((x + t / 5) ^ 2 + (y + t / 3) ^ 2)) _ y :=
    (((((hasDerivAt_id' _).add_const (t / 3)).fun_pow 2).const_add ((x + t / 5) ^ 2)).sqrt (by positivity)).const_sub (9 - t ^ 2)
  rw [hder1.deriv, hder2.deriv]
  field_simp
  rw [Real.sq_sqrt (by positivity)]
  ring

/-- For positive p and a, the wall velocity −(1+a/p) times the logarithmic derivative of gS with respect to p equals −a/p². This product is the rate of change of ln gS in scaled time along the moving wall. -/
theorem log_wall_slope_rate (p a gS : ℝ) (hp : 0 < p) (ha : 0 < a) (egS : gS = p * (1 + a) / (p + a)) :
    (-(1 + a / p)) * deriv (fun p ↦ p * (1 + a) / (p + a)) p / gS = (-a) / p ^ 2 := by
  subst egS
  have hder : HasDerivAt (fun p ↦ p * (1 + a) / (p + a)) _ p :=
    ((hasDerivAt_id' _).mul_const (1 + a)).fun_div ((hasDerivAt_id' _).add_const a) (by positivity)
  rw [hder.deriv]
  field_simp
  ring

/-- For positive p and a, the drift of the wall slope under the local extension is 1 − gS = a(1−p)/(p+a). -/
theorem wall_slope_drift_formula (p a gS : ℝ) (hp : 0 < p) (ha : 0 < a) (egS : gS = p * (1 + a) / (p + a)) :
    1 - gS = a * (1 - p) / (p + a) := by
  subst egS
  field_simp
  ring

/-- At fixed radius p > 0, the derivative of the wall slope with respect to a is −(1−p)/p at a = 0. -/
theorem wall_slope_deriv_at_zero_accelerator (p : ℝ) (hp : 0 < p) (hne : p + 0 ≠ 0) :
    deriv (fun a ↦ p * (1 + a) / (p + a)) 0 = (-(1 - p)) / p := by
  have hder : HasDerivAt (fun a ↦ p * (1 + a) / (p + a)) _ 0 :=
    (((hasDerivAt_id' _).const_add 1).const_mul p).fun_div ((hasDerivAt_id' _).const_add p) (by positivity)
  rw [hder.deriv]
  field_simp
  ring

/-- At the crossover a = p > 0, the drift of the wall slope equals (1−p)/2. -/
theorem drift_at_crossover_eq_half_radius_loss (p : ℝ) (hp : 0 < p) :
    1 - p * (1 + p) / (p + p) = (1 - p) / 2 := by
  field_simp
  ring

/-- At fixed a > 0, the derivative of the wall slope with respect to p is a/(1+a) at the initial radius p = 1. -/
theorem wall_slope_deriv_at_initial_radius (a : ℝ) (ha : 0 < a) :
    deriv (fun p ↦ p * (1 + a) / (p + a)) 1 = a / (1 + a) := by
  have hder : HasDerivAt (fun p ↦ p * (1 + a) / (p + a)) _ 1 :=
    ((hasDerivAt_id' _).mul_const (1 + a)).fun_div ((hasDerivAt_id' _).add_const a) (by positivity)
  rw [hder.deriv]
  field_simp
  ring

/-- At fixed a > 0, the wall-slope expression p(1+a)/(p+a) has derivative (1+a)/a with respect to p at p = 0. -/
theorem wall_slope_deriv_at_zero_radius (a : ℝ) (ha : 0 < a) (hne : 0 + a ≠ 0) :
    deriv (fun p ↦ p * (1 + a) / (p + a)) 0 = (1 + a) / a := by
  have hder : HasDerivAt (fun p ↦ p * (1 + a) / (p + a)) _ 0 :=
    ((hasDerivAt_id' _).mul_const (1 + a)).fun_div ((hasDerivAt_id' _).add_const a) (by positivity)
  rw [hder.deriv]
  field_simp
  ring

end WallMotionAndLevelSetSlope
